import Mathlib

/-!
# Breathing frequency of a large skyrmion: response to the Dzyaloshinskii–Moriya constant and anisotropy

A thin-walled skyrmion of radius r breathes, without damping or current, in a film of thickness tt, magnetization ms and gyromagnetic ratio g. The exchange stiffness is a, the Dzyaloshinskii–Moriya constant is dd, and kk is the effective anisotropy (uniaxial anisotropy minus μ₀·ms²/2). All these are positive.

Two results of the thin-wall model are taken as premises. First, the momentum conjugate to the helicity is 2π·ms·tt·r²/g; Gsy denotes its derivative with respect to r, the gyrotropic coefficient in the equations of motion. Second, at zero field the angular breathing frequency is omsy = 2·g·(2·kk/ms)·√etsy·(1 − etsy), where 2·kk/ms is the anisotropy field and etsy = π·dd/(4√(a·kk)) is the dimensionless Dzyaloshinskii–Moriya strength. A large skyrmion has etsy just below 1. Each derivative holds the other material parameters fixed, with etsy varying through dd or kk.
-/

open Real

namespace BreathingFrequencyOfALargeSkyrmion

/-- The derivative of the helicity's conjugate momentum 2π·ms·tt·r²/g with respect to the radius is Gsy = 4π·ms·tt·r/g. -/
theorem gyrotropic_coefficient_from_helicity_momentum (r ms tt g Gsy : ℝ) (hr : 0 < r) (hms : 0 < ms) (htt : 0 < tt) (hg : 0 < g)
    (eGsy : Gsy = deriv (fun r ↦ 2 * π * ms * tt * r ^ 2 / g) r) :
    Gsy = 4 * π * ms * tt * r / g := by
  subst eGsy
  have hder : HasDerivAt (fun r ↦ 2 * π * ms * tt * r ^ 2 / g) _ r :=
    (((hasDerivAt_id' _).fun_pow 2).const_mul (2 * π * ms * tt)).div_const g
  rw [hder.deriv]
  ring

/-- For etsy ≠ 1, the zero-field breathing frequency responds to the Dzyaloshinskii–Moriya constant according to dd·∂omsy/∂dd = omsy·(1/2 − etsy/(1 − etsy)). -/
theorem breathing_frequency_response_to_dzyaloshinskii_moriya_constant (a ms g kk dd etsy omsy : ℝ) (ha : 0 < a) (hms : 0 < ms) (hg : 0 < g) (hkk : 0 < kk)
    (hdd : 0 < dd) (hne : 1 - etsy ≠ 0) (eetsy : etsy = π * dd / (4 * √(a * kk)))
    (eomsy : omsy = 2 * g * (2 * kk / ms) * √etsy * (1 - etsy)) :
    dd * deriv (fun dd ↦ 2 * g * (2 * kk / ms) * √(π * dd / (4 * √(a * kk))) * (1 - π * dd / (4 * √(a * kk)))) dd = omsy * (1 / 2 - etsy / (1 - etsy)) := by
  subst eomsy eetsy
  have hder : HasDerivAt (fun dd ↦ 2 * g * (2 * kk / ms) * √(π * dd / (4 * √(a * kk))) * (1 - π * dd / (4 * √(a * kk)))) _ dd :=
    (((((hasDerivAt_id' _).const_mul π).div_const (4 * √(a * kk))).sqrt (by positivity)).const_mul (2 * g * (2 * kk / ms))).fun_mul ((((hasDerivAt_id' _).const_mul π).div_const (4 * √(a * kk))).const_sub 1)
  rw [hder.deriv]
  grind

/-- For etsy ≠ 1, the zero-field breathing frequency responds to the effective anisotropy according to kk·∂omsy/∂kk = omsy·(3/4 + etsy/(2(1 − etsy))). -/
theorem breathing_frequency_response_to_anisotropy (a ms g kk dd etsy omsy : ℝ) (ha : 0 < a) (hms : 0 < ms) (hg : 0 < g) (hkk : 0 < kk)
    (hdd : 0 < dd) (hne : 2 * (1 - etsy) ≠ 0) (eetsy : etsy = π * dd / (4 * √(a * kk)))
    (eomsy : omsy = 2 * g * (2 * kk / ms) * √etsy * (1 - etsy)) :
    kk * deriv (fun kk ↦ 2 * g * (2 * kk / ms) * √(π * dd / (4 * √(a * kk))) * (1 - π * dd / (4 * √(a * kk)))) kk = omsy * (3 / 4 + etsy / (2 * (1 - etsy))) := by
  subst eomsy eetsy
  have hder : HasDerivAt (fun kk ↦ 2 * g * (2 * kk / ms) * √(π * dd / (4 * √(a * kk))) * (1 - π * dd / (4 * √(a * kk)))) _ kk :=
    (((((hasDerivAt_id' _).const_mul 2).div_const ms).const_mul (2 * g)).fun_mul (((hasDerivAt_const _ (π * dd)).fun_div ((((hasDerivAt_id' _).const_mul a).sqrt (by positivity)).const_mul 4) (by positivity)).sqrt (by positivity))).fun_mul (((hasDerivAt_const _ (π * dd)).fun_div ((((hasDerivAt_id' _).const_mul a).sqrt (by positivity)).const_mul 4) (by positivity)).const_sub 1)
  rw [hder.deriv]
  grind

end BreathingFrequencyOfALargeSkyrmion
